import Mathlib

/-!
# Transverse magnetic shielding by a long cylindrical sleeve

An infinitely long sleeve of constant relative permeability m lies in a static uniform field perpendicular to its axis. There are no free currents, and the regions inside and outside have the vacuum permeability. The sleeve has inner radius a, outer radius b and wall thickness t = b − a. A point in the wall has distance r from the axis and angle th from the direction of the applied field.

Sf is the shielding factor, the applied field divided by the interior field. Sf / m is the applied field at which the wall begins to saturate, divided by the saturation flux density of the wall (for m > 1).

The magnetic scalar potential in the wall, whose negative gradient is the field strength H, is taken as known. Divided by the interior field strength, it is (−(m + 1)/(2m) · r − (m − 1)a²/(2m)/r) · cos th.
-/

open Real

namespace TransverseMagneticShieldingByALong

/-- The shielding factor, given as one plus a term from the sleeve, equals a single fraction in the permeability and the two radii. -/
theorem shielding_factor_eq_single_fraction (a b m Sf : ℝ) (ha : 0 < a) (hb : 0 < b) (hm : 0 < m)
    (eSf : Sf = 1 + (m - 1) ^ 2 * (1 - a ^ 2 / b ^ 2) / (4 * m)) :
    Sf = ((m + 1) ^ 2 - (m - 1) ^ 2 * a ^ 2 / b ^ 2) / (4 * m) := by
  subst eSf
  field_simp
  ring

/-- The radial derivative of the given wall potential, multiplied by −m, yields the radial flux density in the wall relative to the interior flux density. -/
theorem radial_wall_flux_density_from_potential (a r m th : ℝ) (ha : 0 < a) (hr : 0 < r) (hm : 0 < m) :
    (-m) * deriv (fun r ↦ ((-(m + 1)) / (2 * m) * r + (-(m - 1)) * a ^ 2 / (2 * m) / r) * cos th) r = (m + 1 - (m - 1) * a ^ 2 / r ^ 2) * cos th / 2 := by
  have hder : HasDerivAt (fun r ↦ ((-(m + 1)) / (2 * m) * r + (-(m - 1)) * a ^ 2 / (2 * m) / r) * cos th) _ r :=
    (((hasDerivAt_id' _).const_mul ((-(m + 1)) / (2 * m))).fun_add ((hasDerivAt_const _ ((-(m - 1)) * a ^ 2 / (2 * m))).fun_div (hasDerivAt_id' _) (by positivity))).mul_const (cos th)
  rw [hder.deriv]
  field_simp
  ring

/-- The derivative of the given wall potential with respect to the angle, multiplied by −m and divided by r, yields the angular component of the flux density in the wall relative to the interior flux density. -/
theorem angular_wall_flux_density_from_potential (a r m th : ℝ) (ha : 0 < a) (hr : 0 < r) (hm : 0 < m) :
    (-m) * deriv (fun th ↦ ((-(m + 1)) / (2 * m) * r + (-(m - 1)) * a ^ 2 / (2 * m) / r) * cos th) th / r = (-(m + 1 + (m - 1) * a ^ 2 / r ^ 2)) * sin th / 2 := by
  have hder : HasDerivAt (fun th ↦ ((-(m + 1)) / (2 * m) * r + (-(m - 1)) * a ^ 2 / (2 * m) / r) * cos th) _ th :=
    (hasDerivAt_id' _).cos.const_mul ((-(m + 1)) / (2 * m) * r + (-(m - 1)) * a ^ 2 / (2 * m) / r)
  rw [hder.deriv]
  field_simp
  ring

/-- Dividing the given shielding factor by the relative permeability expresses the ratio of onset field to saturation flux density through the permeability and the two radii. -/
theorem saturation_onset_ratio_from_shielding_factor (a b m Sf : ℝ) (ha : 0 < a) (hb : 0 < b) (hm : 0 < m)
    (eSf : Sf = 1 + (m - 1) ^ 2 * (1 - a ^ 2 / b ^ 2) / (4 * m)) :
    Sf / m = 1 / m + (1 - 1 / m) ^ 2 * (1 - a ^ 2 / b ^ 2) / 4 := by
  subst eSf
  field_simp

/-- With the inner radius written as b − t, one quarter of one minus the squared ratio of inner to outer radius equals t/(2b) times 1 − t/(2b). -/
theorem radius_term_eq_thickness_form (b t : ℝ) (hb : 0 < b) (ht : 0 < t) :
    (1 - (b - t) ^ 2 / b ^ 2) / 4 = t / (2 * b) * (1 - t / (2 * b)) := by
  field_simp
  ring

end TransverseMagneticShieldingByALong
